import Mathlib

/-!
# Energy of a rotating anisotropic oscillator in the turning frame

A particle moves in a plane in a harmonic potential that turns counterclockwise about the z axis at constant angular velocity Om. Its mass is mass, and wx and wy are the angular trap frequencies along the turning axes; these four quantities are positive. The coordinates along the turning axes are x and y, and px and py are the canonical momenta, all treated here as real numbers. The premise is the Hamiltonian in the turning frame,

Ham = (px² + py²)/(2·mass) + mass·(wx²·x² + wy²·y²)/2 − Om·(x·py − y·px),

where x·py − y·px is the angular momentum about z. The quantities aa = wx² − Om² and bb = wy² − Om² are the spring constants per unit mass along x and y, reduced by the centrifugal force.
-/

open Real

namespace EnergyOfARotatingAnisotropicOscillator

/-- The Hamiltonian in the turning frame equals the kinetic term ((px + mass·Om·y)² + (py − mass·Om·x)²)/(2·mass) plus the centrifugally reduced potential mass·(aa·x² + bb·y²)/2. -/
theorem hamiltonian_with_completed_squares (wx wy Om mass x y px py Ham aa bb : ℝ) (hwx : 0 < wx) (hwy : 0 < wy) (hOm : 0 < Om)
    (hmass : 0 < mass)
    (eHam : Ham = (px ^ 2 + py ^ 2) / (2 * mass) + mass * (wx ^ 2 * x ^ 2 + wy ^ 2 * y ^ 2) / 2 - Om * (x * py - y * px))
    (eaa : aa = wx ^ 2 - Om ^ 2) (ebb : bb = wy ^ 2 - Om ^ 2) :
    Ham = ((px + mass * Om * y) ^ 2 + (py - mass * Om * x) ^ 2) / (2 * mass) + mass * (aa * x ^ 2 + bb * y ^ 2) / 2 := by
  subst ebb eaa eHam
  field_simp
  ring

/-- At the phase-space point with arbitrary x, y = 0, px = 0 and py = mass·Om·x, the Hamiltonian in the turning frame has the value mass·aa·x²/2. -/
theorem energy_on_x_axis_at_zero_kinetic_term (wx wy Om mass x aa : ℝ) (hwx : 0 < wx) (hwy : 0 < wy) (hOm : 0 < Om) (hmass : 0 < mass)
    (eaa : aa = wx ^ 2 - Om ^ 2) :
    (0 ^ 2 + (mass * Om * x) ^ 2) / (2 * mass) + mass * (wx ^ 2 * x ^ 2 + wy ^ 2 * 0 ^ 2) / 2 - Om * (x * (mass * Om * x) - 0 * 0) = mass * aa * x ^ 2 / 2 := by
  subst eaa
  field_simp
  ring

end EnergyOfARotatingAnisotropicOscillator
